import Mathlib

/-!
# Amplitude and phase modulation of a vibrating oscillator

A linear resonator mode of constant mass and unperturbed frequency f₀ is shaken sinusoidally at frequency f_v < f₀, where 2f₀/f_v is not an integer. Its stiffness follows the acceleration without delay, and its damping is cancelled. To first order in the modulation, the displacement is a carrier cos(2πf₀t) of amplitude 1 with sidebands at f₀ + f_v and f₀ − f_v, whose signed cosine amplitudes are s/(1 + qs) and −s/(1 − qs).

Here s = Γa f₀/(2f_v), where Γ > 0 is the fractional frequency change per g of steady acceleration and a is the peak acceleration in units of g. The symbol qs is the frequency ratio f_v/(2f₀). The sum of the two signed amplitudes is the amplitude modulation M, the coefficient of cos(2πf_v t) in the envelope. The upper minus the lower is the phase modulation B, the coefficient of sin(2πf_v t) in the phase.
-/

open Real

namespace AmplitudeAndPhaseModulationOfA

/-- The signed amplitudes of the upper and lower sidebands add up to the amplitude modulation M = −2·s·qs/(1 − qs²). -/
theorem amplitude_modulation_from_sidebands (s qs : ℝ) (hs : 0 < s) (hqs : 0 < qs) (hne : 1 - qs ≠ 0) (hne1 : 1 - qs ^ 2 ≠ 0) :
    s / (1 + qs) - s / (1 - qs) = (-2) * s * qs / (1 - qs ^ 2) := by
  field_simp
  ring

/-- The signed amplitude of the upper sideband minus that of the lower one equals the phase modulation B = 2·s/(1 − qs²). -/
theorem phase_modulation_from_sidebands (s qs : ℝ) (hs : 0 < s) (hqs : 0 < qs) (hne : 1 - qs ≠ 0) (hne1 : 1 - qs ^ 2 ≠ 0) :
    s / (1 + qs) + s / (1 - qs) = 2 * s / (1 - qs ^ 2) := by
  field_simp
  ring

end AmplitudeAndPhaseModulationOfA
